import Mathlib

/-!
# First-order diffraction asymmetry of two overlaid gratings

Two gratings of equal pitch lie one above the other, with lines mirror-symmetric about their centres. Light arrives at normal incidence with its electric field along the lines, and diffraction is treated to first order in the permittivity modulation.

In the first theorem, p is the laterally averaged relative permittivity at a point, g the total modulation by both gratings, k the field in the averaged stack, and n the first-order diffracted field. The parameter x scales the modulation; all four values are taken as real and positive.

In the second theorem, p is the pitch and x the overlay, the displacement of the upper grating along +x. The moduli r and s are the square roots of the relative intensities that the upper and lower grating alone would send into either first order. The angle t is the phase of the lower grating's amplitude minus that of the upper's at zero overlay.
-/

open Real

namespace FirstOrderDiffractionAsymmetryOfTwo

/-- The product of the permittivity p + x g and the field k + x n has the derivative p n + g k with respect to the modulation scale x at x = 0. -/
theorem first_order_term_of_permittivity_times_field (p g k n : ℝ) (hp : 0 < p) (hg : 0 < g) (hk : 0 < k) (hn : 0 < n) :
    deriv (fun x ↦ (p + x * g) * (k + x * n)) 0 = p * n + g * k := by
  have hder : HasDerivAt (fun x ↦ (p + x * g) * (k + x * n)) _ 0 :=
    (((hasDerivAt_id' _).mul_const g).const_add p).fun_mul (((hasDerivAt_id' _).mul_const n).const_add k)
  rw [hder.deriv]
  ring

/-- The intensity difference −4 r s sin t sin(2πx/p), order +1 minus order −1, has the slope −8π r s sin t / p with respect to the overlay x at zero overlay. -/
theorem slope_of_intensity_difference_at_zero_overlay (p r s t : ℝ) (hp : 0 < p) (hr : 0 < r) (hs : 0 < s) :
    deriv (fun x ↦ (-4) * r * s * sin t * sin (2 * π * x / p)) 0 = (-8) * π * r * s * sin t / p := by
  have hder : HasDerivAt (fun x ↦ (-4) * r * s * sin t * sin (2 * π * x / p)) _ 0 :=
    (((hasDerivAt_id' _).const_mul (2 * π)).div_const p).sin.const_mul ((-4) * r * s * sin t)
  rw [hder.deriv]
  simp
  ring

end FirstOrderDiffractionAsymmetryOfTwo
